import Mathlib

/-!
# The Einstein relation for electrons with Fermi statistics

Electrons at uniform temperature T carry the flux J = nBF − D·dn/dx (density n, mechanical mobility B, diffusion coefficient D, force F = −dE_c/dx, slowly varying band edge E_c). In equilibrium the Fermi level E_F is uniform and J = 0, giving D/B = n/(∂n/∂ζ) with ζ = E_F − E_c. A sheet with one parabolic subband and density of states g has n = g·k_BT·ln(1 + exp(ζ/k_BT)).

Symbols: th is k_BT, en the kinetic energy, w is ζ/k_BT, m1 the in-plane mass, k the wave number, hb is ħ. In the occupation theorem, z is ζ. In the three-dimensional theorem, a is ζ. In the flux balance, energies are in units of k_BT and density in units of g·k_BT; X is position, a·X² the band edge, z the Fermi level and b the mobility B.
-/

open Real

namespace TheEinsteinRelationForElectronsWith

/-- For the Fermi occupation f = 1/(exp((ε − ζ)/k_BT) + 1) at kinetic energy ε and positive temperature, k_BT·∂f/∂ζ = f(1 − f). -/
theorem fermi_occupation_derivative (th en z : ℝ) (hth : 0 < th) :
    th * deriv (fun z ↦ 1 / (exp ((en - z) / th) + 1)) z = 1 / (exp ((en - z) / th) + 1) * (1 - 1 / (exp ((en - z) / th) + 1)) := by
  have hder : HasDerivAt (fun z ↦ 1 / (exp ((en - z) / th) + 1)) _ z :=
    (hasDerivAt_const _ 1).fun_div ((((hasDerivAt_id' _).const_sub en).div_const th).exp.add_const 1) (by positivity)
  rw [hder.deriv]
  field_simp
  ring

/-- For ζ > 0, the function ζ^(3/2), to which the three-dimensional density at zero temperature is proportional, divided by its derivative (assumed nonzero) equals 2ζ/3. -/
theorem density_over_derivative_3d_zero_temperature (a : ℝ) (ha : 0 < a) (hne : deriv (fun a ↦ (√a) ^ 3) a ≠ 0) :
    (√a) ^ 3 / deriv (fun a ↦ (√a) ^ 3) a = 2 * a / 3 := by
  have hder : HasDerivAt (fun a ↦ (√a) ^ 3) _ a :=
    ((hasDerivAt_id' _).sqrt (by positivity)).fun_pow 3
  rw [hder.deriv]
  grind

/-- For one valley and two spin states, the number of states per area in a disc of radius k, 2·πk²/(2π)², equals m1/(πħ²) times the kinetic energy ħ²k²/(2·m1). -/
theorem state_count_2d_proportional_to_energy (m1 k hb : ℝ) (hm1 : 0 < m1) (hk : 0 < k) (hhb : 0 < hb) :
    2 * π * k ^ 2 / (2 * π) ^ 2 = m1 / (π * hb ^ 2) * (hb ^ 2 * k ^ 2 / (2 * m1)) := by
  field_simp

/-- The reduced sheet density ln(1 + exp(w)) divided by its derivative with respect to w (assumed nonzero) equals (1 + exp(−w))·ln(1 + exp(w)). -/
theorem density_over_derivative_2d (w : ℝ) (hne : deriv (fun w ↦ log (1 + exp w)) w ≠ 0) :
    log (1 + exp w) / deriv (fun w ↦ log (1 + exp w)) w = (1 + exp (-w)) * log (1 + exp w) := by
  have hder : HasDerivAt (fun w ↦ log (1 + exp w)) _ w :=
    ((hasDerivAt_id' _).exp.const_add 1).log (by positivity)
  rw [hder.deriv]
  simp only [Real.exp_add, Real.exp_sub, Real.exp_neg]
  field_simp
  ring

/-- For the band edge a·X² and the equilibrium sheet density n = ln(1 + exp(η)), with η = z − a·X², the drift flux n·b·F equals D·dn/dX when D = b·(1 + exp(−η))·ln(1 + exp(η)). -/
theorem drift_balances_diffusion_in_parabolic_potential (b a z X : ℝ) (hb : 0 < b) (ha : 0 < a) :
    b * log (1 + exp (z - a * X ^ 2)) * (-deriv (fun X ↦ a * X ^ 2) X) = b * (1 + exp (-(z - a * X ^ 2))) * log (1 + exp (z - a * X ^ 2)) * deriv (fun X ↦ log (1 + exp (z - a * X ^ 2))) X := by
  have hder1 : HasDerivAt (fun X ↦ a * X ^ 2) _ X :=
    ((hasDerivAt_id' _).fun_pow 2).const_mul a
  have hder2 : HasDerivAt (fun X ↦ log (1 + exp (z - a * X ^ 2))) _ X :=
    (((((hasDerivAt_id' _).fun_pow 2).const_mul a).const_sub z).exp.const_add 1).log (by positivity)
  rw [hder1.deriv, hder2.deriv]
  simp only [Real.exp_add, Real.exp_sub, Real.exp_neg]
  field_simp
  ring

end TheEinsteinRelationForElectronsWith
